import Mathlib

/-!
# Circular blister in a (111) silicon layer: in-plane directions and driving force

A thin elastic silicon layer with normal [111] covers a circular debond and is under equal biaxial compression. Just above buckling, the energy release rate for an advance of the whole rim is taken as G = Ks (sg² − (Bc/Rs²)²).

In cube axes, n1, n2, n3 are the components of the unit vector in the (111) plane at angle th from [1, −1, 0]. Their derivatives with respect to th are m1, m2, m3, the components of the perpendicular unit vector in that plane.

Rs is the debond radius, sg the magnitude of the compressive stress, and Bc/Rs² the buckling stress, with Bc independent of Rs. The coefficient Ks is (1 − ν)h/(E[1 + β(1 − ν)]), with layer thickness h, Young's modulus E, Poisson ratio ν and β ≈ 0.902.
-/

open Real

namespace CircularBlisterInASiliconLayer

/-- For the perpendicular unit vectors n and m in the (111) plane, the sum of nᵢ³mᵢ over the three cube axes is zero at every angle th > 0. -/
theorem sum_n_cubed_mul_m_eq_zero_in_111_plane (th m1 m2 m3 n1 n2 n3 : ℝ) (hth : 0 < th)
    (em1 : m1 = deriv (fun th ↦ cos th / √2 + sin th / √6) th)
    (em2 : m2 = deriv (fun th ↦ (-cos th) / √2 + sin th / √6) th)
    (em3 : m3 = deriv (fun th ↦ (-2) * sin th / √6) th)
    (en1 : n1 = cos th / √2 + sin th / √6) (en2 : n2 = (-cos th) / √2 + sin th / √6)
    (en3 : n3 = (-2) * sin th / √6) :
    n1 ^ 3 * m1 + n2 ^ 3 * m2 + n3 ^ 3 * m3 = 0 := by
  subst en3 en2 en1 em3 em2 em1
  have hder1 : HasDerivAt (fun th ↦ cos th / √2 + sin th / √6) _ th :=
    ((hasDerivAt_id' _).cos.div_const (√2)).fun_add ((hasDerivAt_id' _).sin.div_const (√6))
  have hder2 : HasDerivAt (fun th ↦ (-cos th) / √2 + sin th / √6) _ th :=
    ((hasDerivAt_id' _).cos.fun_neg.div_const (√2)).fun_add ((hasDerivAt_id' _).sin.div_const (√6))
  have hder3 : HasDerivAt (fun th ↦ (-2) * sin th / √6) _ th :=
    ((hasDerivAt_id' _).sin.const_mul (-2)).div_const (√6)
  rw [hder1.deriv, hder2.deriv, hder3.deriv]
  grind

/-- At fixed compressive stress, the derivative of the energy release rate G with respect to the debond radius is 4 Ks times the square of the buckling stress, divided by the radius. -/
theorem deriv_energy_release_rate_wrt_radius (Rs sg Bc Ks : ℝ) (hRs : 0 < Rs) (hsg : 0 < sg) (hBc : 0 < Bc) (hKs : 0 < Ks) :
    deriv (fun Rs ↦ Ks * (sg ^ 2 - (Bc / Rs ^ 2) ^ 2)) Rs = 4 * Ks * (Bc / Rs ^ 2) ^ 2 / Rs := by
  have hder : HasDerivAt (fun Rs ↦ Ks * (sg ^ 2 - (Bc / Rs ^ 2) ^ 2)) _ Rs :=
    ((((hasDerivAt_const _ Bc).fun_div ((hasDerivAt_id' _).fun_pow 2) (by positivity)).fun_pow 2).const_sub (sg ^ 2)).const_mul Ks
  rw [hder.deriv]
  grind

end CircularBlisterInASiliconLayer
